import Mathlib

/-!
# Angular dependence of the resistance of a magnetic tunnel junction

Two ferromagnetic electrodes, separated by an insulating barrier, have magnetizations enclosing the angle th. Electrons are independent, spin–orbit coupling is absent, tunnelling follows the golden rule, and both electrodes are at temperature T > 0.

The current at bias V involves a difference of Fermi occupations f(x) − f(x + a), with f(x) = 1/(exp x + 1). Here x = ε/(k_B T), where ε is the electron energy measured from its electrode's electrochemical potential, and a = eV/(k_B T), where e is the elementary charge.

The junction's resistance is u in the parallel state (th = 0) and v in the antiparallel state (th = π). The premises lead to the zero-bias conductance G = (1/u + 1/v)/2 + (1/u − 1/v)/2 · cos th, which is taken as given here. The resistance is 1/G.
-/

open Real

namespace AngularDependenceOfTheResistanceOf

/-- For an energy above the electrochemical potential (x > 0), the derivative of the occupation difference f(x) − f(x + a) with respect to the reduced bias a, at a = 0, equals −f′(x). -/
theorem occupation_difference_slope_at_zero_bias (x : ℝ) (hx : 0 < x) :
    deriv (fun a ↦ 1 / (exp x + 1) - 1 / (exp (x + a) + 1)) 0 = -deriv (fun x ↦ 1 / (exp x + 1)) x := by
  have hder1 : HasDerivAt (fun a ↦ 1 / (exp x + 1) - 1 / (exp (x + a) + 1)) _ 0 :=
    ((hasDerivAt_const _ 1).fun_div (((hasDerivAt_id' _).const_add x).exp.add_const 1) (by positivity)).const_sub (1 / (exp x + 1))
  have hder2 : HasDerivAt (fun x ↦ 1 / (exp x + 1)) _ x :=
    (hasDerivAt_const _ 1).fun_div ((hasDerivAt_id' _).exp.add_const 1) (by positivity)
  rw [hder1.deriv, hder2.deriv]
  ring

/-- For positive parallel and antiparallel resistances u and v, the inverse of the conductance G is the resistance 2uv/(u + v + (v − u) cos th), provided G and this denominator are nonzero. -/
theorem resistance_from_conductance_linear_in_cos (u v th : ℝ) (hu : 0 < u) (hv : 0 < v)
    (hne : (1 / u + 1 / v) / 2 + (1 / u - 1 / v) / 2 * cos th ≠ 0)
    (hne1 : u + v + (v - u) * cos th ≠ 0) :
    1 / ((1 / u + 1 / v) / 2 + (1 / u - 1 / v) / 2 * cos th) = 2 * u * v / (u + v + (v - u) * cos th) := by
  grind

end AngularDependenceOfTheResistanceOf
